import Mathlib

/-!
# Step identities relating the Verlet, leapfrog, velocity Verlet and Beeman schemes

Newton's equation ẍ = a(x) is integrated with a constant step h > 0, without rounding. The theorems treat one coordinate over one or two steps. x is the starting position. an and ap are the accelerations at the start and after one step; they enter as arbitrary real numbers, the same for all schemes compared.

Velocity Verlet: v is the starting velocity, vV1 the velocity after one step, and xV1, xV2 the positions after one and two steps.

Beeman: w is the starting velocity, b the initially stored acceleration (replaced by an in the second step), wB1 the velocity after one step, and xB1, xB2 the positions after one and two steps.

Leapfrog: uHalf and uNext are the velocities at times h/2 and 3h/2.

Matched starts are: previous position x − h·v + h²·an/2 (Verlet), velocity v − h·an/2 at time −h/2 (leapfrog), and velocity v − h·(an − b)/6 (Beeman).
-/

open Real

namespace StepIdentitiesRelatingTheVerletLeapfrog

/-- Over two velocity Verlet steps, the second difference of the positions equals h² times the acceleration ap at the middle position. -/
theorem velocity_verlet_positions_obey_verlet_recursion (x v an ap h xV1 vV1 xV2 : ℝ) (hh : 0 < h) (exV1 : xV1 = x + h * v + h ^ 2 * an / 2)
    (evV1 : vV1 = v + h * (an + ap) / 2) (exV2 : xV2 = xV1 + h * vV1 + h ^ 2 * ap / 2) :
    xV2 - 2 * xV1 + x = h ^ 2 * ap := by
  subst exV2 evV1 exV1
  ring

/-- Over two Beeman steps, the second difference of the positions equals h² times the acceleration ap at the middle position, whatever the initially stored acceleration b. -/
theorem beeman_positions_obey_verlet_recursion (x w b an ap h xB1 wB1 xB2 : ℝ) (hh : 0 < h)
    (exB1 : xB1 = x + h * w + h ^ 2 * (4 * an - b) / 6)
    (ewB1 : wB1 = w + h * (2 * ap + 5 * an - b) / 6)
    (exB2 : xB2 = xB1 + h * wB1 + h ^ 2 * (4 * ap - an) / 6) :
    xB2 - 2 * xB1 + x = h ^ 2 * ap := by
  subst exB2 ewB1 exB1
  ring

/-- With the matched previous position x − h·v + h²·an/2, one Verlet step gives the same position as one velocity Verlet step. -/
theorem matched_verlet_first_position_eq_velocity_verlet (x v an h xV1 : ℝ) (hh : 0 < h) (exV1 : xV1 = x + h * v + h ^ 2 * an / 2) :
    2 * x - (x - h * v + h ^ 2 * an / 2) + h ^ 2 * an = xV1 := by
  subst exV1
  ring

/-- With the matched starting velocity v − h·an/2, one leapfrog step gives the same position as one velocity Verlet step. -/
theorem matched_leapfrog_first_position_eq_velocity_verlet (x v an h uHalf xV1 : ℝ) (hh : 0 < h) (euHalf : uHalf = v - h * an / 2 + h * an)
    (exV1 : xV1 = x + h * v + h ^ 2 * an / 2) :
    x + h * uHalf = xV1 := by
  subst exV1 euHalf
  ring

/-- With the matched starting velocity v − h·(an − b)/6, one Beeman step gives the same position as one velocity Verlet step, for any stored acceleration b. -/
theorem matched_beeman_first_position_eq_velocity_verlet (x v b an h xV1 : ℝ) (hh : 0 < h) (exV1 : xV1 = x + h * v + h ^ 2 * an / 2) :
    x + h * (v - h * (an - b) / 6) + h ^ 2 * (4 * an - b) / 6 = xV1 := by
  subst exV1
  ring

/-- With a matched start and the same accelerations an and ap, two leapfrog steps give the same position as two velocity Verlet steps. -/
theorem matched_leapfrog_second_position_eq_velocity_verlet (x v an ap h uHalf uNext vV1 xV1 xV2 : ℝ) (hh : 0 < h)
    (euHalf : uHalf = v - h * an / 2 + h * an) (euNext : uNext = uHalf + h * ap)
    (evV1 : vV1 = v + h * (an + ap) / 2) (exV1 : xV1 = x + h * v + h ^ 2 * an / 2)
    (exV2 : xV2 = xV1 + h * vV1 + h ^ 2 * ap / 2) :
    x + h * uHalf + h * uNext = xV2 := by
  subst exV2 exV1 evV1 euNext euHalf
  ring

/-- With a matched start and the same accelerations, the mean of the leapfrog velocities at times h/2 and 3h/2 equals the velocity Verlet velocity at time h. -/
theorem velocity_verlet_velocity_eq_mean_of_leapfrog_velocities (v an ap h uHalf uNext vV1 : ℝ) (hh : 0 < h) (euHalf : uHalf = v - h * an / 2 + h * an)
    (euNext : uNext = uHalf + h * ap) (evV1 : vV1 = v + h * (an + ap) / 2) :
    (uHalf + uNext) / 2 = vV1 := by
  subst evV1 euNext euHalf
  ring

/-- The velocity Verlet velocity after one step equals the central difference (xV2 − x)/(2h) of the neighbouring positions. -/
theorem velocity_verlet_velocity_eq_central_difference (x v an ap h vV1 xV1 xV2 : ℝ) (hh : 0 < h) (evV1 : vV1 = v + h * (an + ap) / 2)
    (exV1 : xV1 = x + h * v + h ^ 2 * an / 2) (exV2 : xV2 = xV1 + h * vV1 + h ^ 2 * ap / 2) :
    (xV2 - x) / (2 * h) = vV1 := by
  subst exV2 exV1 evV1
  field_simp
  ring

/-- From the matched starting velocity v − h·(an − b)/6 and with the same accelerations, one Beeman step gives the velocity vV1 − h·(ap − an)/6. This is the same matching relation one step later. -/
theorem beeman_step_preserves_velocity_matching (v b an ap h vV1 : ℝ) (hh : 0 < h) (evV1 : vV1 = v + h * (an + ap) / 2) :
    v - h * (an - b) / 6 + h * (2 * ap + 5 * an - b) / 6 = vV1 - h * (ap - an) / 6 := by
  subst evV1
  ring

/-- The Beeman velocity after one step equals the central difference (xB2 − x)/(2h) of the positions minus h·(ap − an)/6. -/
theorem beeman_velocity_eq_corrected_central_difference (x w b an ap h wB1 xB1 xB2 : ℝ) (hh : 0 < h)
    (ewB1 : wB1 = w + h * (2 * ap + 5 * an - b) / 6)
    (exB1 : xB1 = x + h * w + h ^ 2 * (4 * an - b) / 6)
    (exB2 : xB2 = xB1 + h * wB1 + h ^ 2 * (4 * ap - an) / 6) :
    wB1 = (xB2 - x) / (2 * h) - h * (ap - an) / 6 := by
  subst exB2 exB1 ewB1
  field_simp
  ring

/-- The Beeman velocity after one step equals the backward difference (xB1 − x)/h of the positions plus h·(2·ap + an)/6. -/
theorem beeman_velocity_eq_corrected_backward_difference (x w b an ap h wB1 xB1 : ℝ) (hh : 0 < h) (ewB1 : wB1 = w + h * (2 * ap + 5 * an - b) / 6)
    (exB1 : xB1 = x + h * w + h ^ 2 * (4 * an - b) / 6) :
    wB1 = (xB1 - x) / h + h * (2 * ap + an) / 6 := by
  subst exB1 ewB1
  field_simp
  ring

/-- The Beeman velocity after one step equals the forward difference (xB2 − xB1)/h of the positions minus h·(4·ap − an)/6. -/
theorem beeman_velocity_eq_corrected_forward_difference (x w b an ap h wB1 xB1 xB2 : ℝ) (hh : 0 < h)
    (ewB1 : wB1 = w + h * (2 * ap + 5 * an - b) / 6)
    (exB1 : xB1 = x + h * w + h ^ 2 * (4 * an - b) / 6)
    (exB2 : xB2 = xB1 + h * wB1 + h ^ 2 * (4 * ap - an) / 6) :
    wB1 = (xB2 - xB1) / h - h * (4 * ap - an) / 6 := by
  subst exB2 exB1 ewB1
  field_simp
  ring

end StepIdentitiesRelatingTheVerletLeapfrog
